import Mathlib

/-!
# Values of L·S for spin 1/2 and j = l ± 1/2

A slow particle of spin 1/2 in a static central electric field has a spin–orbit energy proportional to L·S, where L is its orbital angular momentum and S its spin. With the total angular momentum J = L + S, one has L·S = (J² − L² − S²)/2. In a state with total angular momentum quantum number j and orbital quantum number l, the eigenvalue of L·S in units of ħ² is therefore [j(j + 1) − l(l + 1) − 3/4]/2, where 3/4 is s(s + 1) for s = 1/2. This expression is taken as given, and the theorems simplify it algebraically for j = l + 1/2 and j = l − 1/2. The symbol ll stands for l. The theorems take it to be a positive real number, which covers the orbital quantum numbers l ≥ 1, for which both values of j occur.
-/

open Real

namespace ValuesOfLSForSpin

/-- For j = l + 1/2 with l > 0, the expression [j(j + 1) − l(l + 1) − 3/4]/2 for the eigenvalue of L·S in units of ħ² equals l/2. -/
theorem l_dot_s_value_for_j_eq_l_plus_half (ll : ℝ) (hll : 0 < ll) :
    ((ll + 1 / 2) * (ll + 3 / 2) - ll * (ll + 1) - 3 / 4) / 2 = ll / 2 := by
  ring

/-- For j = l − 1/2 with l > 0, the expression [j(j + 1) − l(l + 1) − 3/4]/2 for the eigenvalue of L·S in units of ħ² equals −(l + 1)/2. -/
theorem l_dot_s_value_for_j_eq_l_minus_half (ll : ℝ) (hll : 0 < ll) :
    ((ll - 1 / 2) * (ll + 1 / 2) - ll * (ll + 1) - 3 / 4) / 2 = (-(ll + 1)) / 2 := by
  ring

end ValuesOfLSForSpin
